import Mathlib

/-!
# Band voltage and blockade of a resistively shunted Josephson junction

A Josephson junction, shunted by a noiseless resistor R and biased by a constant current I, stays in its lowest Bloch band, taken as E₀ = −(ws/2)·cos(π·q0/es). Here q0 is the quasicharge, ws the full bandwidth and es the elementary charge. The voltage is dE₀/dq0. With θ = π·q0/es, V_c = π·ws/(2·es) and threshold current I_t = V_c/R, current balance reads θ′ = jlow − sin θ in scaled time, where jlow = I/I_t is the scaled bias, here below threshold. This equation is equivalent to a linear system for a plane vector of polar angle θ/2, with eigenvalues ±lam/2, where lam = √(1 − jlow²), and growing eigenvector (1 + lam, jlow). An auxiliary parameter x > 0 covers the range 0 < jlow < 1 through jlow = x/√(1 + x²) and lam = 1/√(1 + x²).
-/

open Real

namespace BandVoltageAndBlockadeOfA

/-- For positive q0, ws and es, the derivative of the cosine band energy with respect to the quasicharge q0 is V_c·sin(π·q0/es), with V_c = π·ws/(2·es). -/
theorem cosine_band_slope_eq_critical_voltage_mul_sin (q0 ws es : ℝ) (hq0 : 0 < q0) (hws : 0 < ws) (hes : 0 < es) :
    deriv (fun q0 ↦ (-(ws / 2)) * cos (π * q0 / es)) q0 = π * ws / (2 * es) * sin (π * q0 / es) := by
  have hder : HasDerivAt (fun q0 ↦ (-(ws / 2)) * cos (π * q0 / es)) _ q0 :=
    (((hasDerivAt_id' _).const_mul π).div_const es).cos.const_mul (-(ws / 2))
  rw [hder.deriv]
  ring

/-- Below threshold, the expression 2·jlow·(1 + lam)/((1 + lam)² + jlow²), which is sin θ for the vector (1 + lam, jlow) of polar angle θ/2, equals the scaled bias jlow. -/
theorem sin_theta_along_growing_eigenvector_eq_bias (x jlow lam : ℝ) (hx : 0 < x) (ejlow : jlow = x / √(1 + x ^ 2))
    (elam : lam = 1 / √(1 + x ^ 2)) :
    2 * jlow * (1 + lam) / ((1 + lam) ^ 2 + jlow ^ 2) = jlow := by
  subst elam ejlow
  grind

end BandVoltageAndBlockadeOfA
